# Redundant orbital rotations leave the curvature of a fixed-Fock energy unchanged at stationarity

Let $F$, $P$, $K$ and $L$ be real square matrices of the same size, write $[A,B]=AB-BA$, and define

$$E_K(t)=\operatorname{tr}\!\left(F\,e^{tK}Pe^{-tK}\right).$$

If $LP=PL$, then

$$E''_{K+L}(0)=E''_K(0)+\operatorname{tr}\!\left(F[L,[K,P]]\right),$$

and the extra term vanishes when $FP=PF$.

Here $P$ is a density matrix in an orthonormal orbital basis, $F$ is a Fock matrix held fixed, and $K$ generates an orbital transformation, which is an orthogonal rotation when $K$ is antisymmetric. A generator $L$ that commutes with $P$ is redundant: $e^{tL}Pe^{-tL}=P$ for every $t$. When $P$ is an orthogonal projector, such an $L$ mixes occupied orbitals among themselves and virtual orbitals among themselves. The condition $FP=PF$ is the stationarity condition of self-consistent field theory, under which $F$ does not couple occupied to virtual orbitals. For orbital optimisation with a fixed Fock matrix, the result says that redundant parameters leave the curvature along a direction unchanged at a stationary point, but may alter it elsewhere.

## The double commutator and the shift

Since $K$ commutes with $e^{tK}$, the product rule gives

$$\frac{d}{dt}\,e^{tK}Pe^{-tK}=e^{tK}KPe^{-tK}-e^{tK}PKe^{-tK}=e^{tK}[K,P]e^{-tK}.$$

Differentiating the energy therefore replaces $P$ by $[K,P]$, at every $t$. A second differentiation replaces $[K,P]$ by $[K,[K,P]]$, and at $t=0$ the exponentials are identities:

$$E''_K(0)=\operatorname{tr}\!\left(F[K,[K,P]]\right).$$

Now replace $K$ by $K+L$. Because $[L,P]=0$, the inner commutator is unchanged, $[K+L,P]=[K,P]$. The outer one splits:

$$[K+L,[K,P]]=[K,[K,P]]+[L,[K,P]].$$

Multiplying by $F$ and taking the trace gives the first claim.

For the second, the Jacobi identity reads

$$[L,[K,P]]=[P,[K,L]]+[K,[L,P]],$$

and its last term is zero. For any matrix $X$, cyclicity of the trace gives

$$\operatorname{tr}(F[P,X])=\operatorname{tr}(FPX)-\operatorname{tr}(FXP)=\operatorname{tr}(FPX)-\operatorname{tr}(PFX)=\operatorname{tr}([F,P]X).$$

With $X=[K,L]$ the shift becomes

$$\operatorname{tr}(F[L,[K,P]])=\operatorname{tr}([F,P][K,L]),$$

which is zero when $FP=PF$.

## Invariance as a test for stationarity

Suppose that $P^2=P$ and that the curvature is unchanged for all real $K$ and all real $L$ commuting with $P$. Then $FP=PF$.

To see this, put $C=[F,P]$ and take $L=P$, which certainly commutes with $P$. The shift must vanish for every $K$, so

$$0=\operatorname{tr}(F[P,[K,P]])=\operatorname{tr}(C[K,P])=-\operatorname{tr}(C[P,K])=-\operatorname{tr}([C,P]K).$$

Choosing $K=[C,P]^{T}$ turns the last trace into the sum of the squares of the entries of $[C,P]$. Hence $[C,P]=0$, that is, $CP=PC$.

Idempotency gives $PCP=PFP^2-P^2FP=0$. Therefore $CP=CP^2=PCP=0$, and $PC=CP=0$ as well. On the other hand,

$$CP+PC=FP^2-PFP+PFP-P^2F=FP-PF=C,$$

so $C=0$.

The test generator $L=P$ is idempotent and hence antisymmetric only when $P=0$, so this converse concerns all real generators and not only those of orthogonal rotations. With the latter alone it can fail, as it does for two orbitals with one occupied, where no redundant rotation exists: the only antisymmetric $L$ commuting with $P=\operatorname{diag}(1,0)$ is zero, so invariance holds for every $F$.

## Three orbitals, and what each hypothesis prevents

Number three orbitals $0,1,2$, and let $E_{ij}$ be the matrix with a single 1 in row $i$, column $j$. Take

$$P=E_{00},\qquad K=E_{10}-E_{01},\qquad L=E_{21}-E_{12}.$$

Orbital 0 is occupied, $K$ mixes it with orbital 1, and $L$ mixes the two virtual orbitals. Direct multiplication gives

$$[K,P]=E_{10}+E_{01},\quad [K,[K,P]]=2E_{11}-2E_{00},\quad [L,[K,P]]=E_{20}+E_{02}.$$

For the stationary choice $F=\operatorname{diag}(1,2,3)$, the curvature along $K$ is $2(2-1)=2$ and the shift is 0, so the curvature along $K+L$ is also 2.

Without $FP=PF$ the invariance can fail. For $F=E_{02}+E_{20}$, the curvature along $K$ is 0, while the shift is 2. The occupied orbital moved by $K+L$ acquires a component $t^2/2$ on orbital 2 at second order, and this $F$ turns it into an energy $t^2$ to that order.

Without $LP=PL$ the shift formula and the invariance of the curvature can both fail, even if $FP=PF$. Take two orbitals, $F=\operatorname{diag}(1,2)$, $P=\operatorname{diag}(1,0)$, $K=0$ and $L=E_{10}-E_{01}$. Then $E_{K+L}(t)=\cos^2t+2\sin^2t$ has second derivative 2 at $t=0$, whereas $E''_K(0)$ and $\operatorname{tr}(F[L,[K,P]])$ are both 0.

## Matrices, energy and curvature in Lean

The finite type `n` labels the orbitals. All matrices are real and square, and no symmetry is imposed on them; `exp(tK)` is an orthogonal rotation in the usual sense when $K$ is antisymmetric.

```lean
import Mathlib

open Matrix
open scoped Matrix.Norms.Operator

namespace RedundantRotationCurvature

noncomputable section

variable {n : Type*} [Fintype n] [DecidableEq n]
```

The commutator is written out explicitly.

```lean
/-- The commutator of two real square matrices. -/
def comm (A B : Matrix n n ℝ) : Matrix n n ℝ := A * B - B * A
```

The moving density matrix follows the convention $e^{tK}Pe^{-tK}$, with the positive exponent on the left.

```lean
/-- The density matrix `P` carried along the orbital rotation generated by `K`. -/
def rotatedDensity (P K : Matrix n n ℝ) (t : ℝ) : Matrix n n ℝ :=
  NormedSpace.exp (t • K) * P * NormedSpace.exp (-(t • K))
```

The energy is linear in the density matrix because `F` is a fixed argument. This leaves out the response of a self-consistent Fock matrix to the change of density, which contributes further terms to a full SCF Hessian. There is no occupation factor of 2 and no nuclear term.

```lean
/-- The energy of the rotated density matrix in a fixed Fock matrix `F`. -/
def energy (F P K : Matrix n n ℝ) (t : ℝ) : ℝ :=
  Matrix.trace (F * rotatedDensity P K t)
```

The curvature is the ordinary derivative, taken twice and evaluated at zero. Lean's `deriv` returns 0 where a function is not differentiable, so the next theorem establishes differentiability at every $t$.

```lean
/-- The second derivative of the energy along the rotation generated by `K`, at `t = 0`. -/
def curvature (F P K : Matrix n n ℝ) : ℝ := deriv (deriv (energy F P K)) 0
```

## Differentiating the energy twice

The theorem `hasDerivAt_energy` says that the energy has a derivative at each $t$, equal to the same energy function with `P` replaced by `comm K P`. In its proof, `h1` and `h2` differentiate the two exponentials, `h3` applies the product rule, and `h4` passes the derivative through the trace, a continuous linear map. The exponentials are then renamed `U` and `V`, and `noncomm_ring` checks the remaining identity without commuting any matrices.

```lean
/-- Differentiating the energy along a rotation replaces `P` by the commutator of `K` and `P`. -/
theorem hasDerivAt_energy (F P K : Matrix n n ℝ) (t : ℝ) :
    HasDerivAt (energy F P K) (energy F (comm K P) K t) t := by
  have h1 : HasDerivAt (fun u : ℝ => NormedSpace.exp (u • K))
      (NormedSpace.exp (t • K) * K) t := by
    apply hasDerivAt_exp_smul_const
  have h2 : HasDerivAt (fun u : ℝ => NormedSpace.exp (-(u • K)))
      (-(K * NormedSpace.exp (-(t • K)))) t := by
    have h : HasDerivAt (fun u : ℝ => NormedSpace.exp (u • (-K)))
        ((-K) * NormedSpace.exp (t • (-K))) t := by
      apply hasDerivAt_exp_smul_const'
    simpa only [smul_neg, neg_mul] using h
  -- product rule, followed by the continuous linear map `trace`
  have h3 := ((h1.mul_const P).mul h2).const_mul F
  have h4 := (LinearMap.toContinuousLinearMap
    (Matrix.traceLinearMap n ℝ ℝ)).hasFDerivAt.comp_hasDerivAt t h3
  refine HasDerivAt.congr_deriv (f := energy F P K) h4 ?_
  change Matrix.trace (F * (NormedSpace.exp (t • K) * K * P * NormedSpace.exp (-(t • K))
      + NormedSpace.exp (t • K) * P * (-(K * NormedSpace.exp (-(t • K))))))
    = Matrix.trace (F * (NormedSpace.exp (t • K) * (K * P - P * K)
      * NormedSpace.exp (-(t • K))))
  generalize NormedSpace.exp (t • K) = U
  generalize NormedSpace.exp (-(t • K)) = V
  congr 1
  noncomm_ring
```

Since the derivative is known as a function of $t$, the theorem can be applied again with `comm K P` in place of `P`. At $t=0$, simplification removes the exponentials and leaves the double commutator.

```lean
/-- The curvature of the energy is the trace of `F` with the double commutator. -/
theorem curvature_eq (F P K : Matrix n n ℝ) :
    curvature F P K = Matrix.trace (F * comm K (comm K P)) := by
  have h : deriv (energy F P K) = energy F (comm K P) K :=
    funext fun t => (hasDerivAt_energy F P K t).deriv
  rw [curvature, h, (hasDerivAt_energy F (comm K P) K 0).deriv]
  simp [energy, rotatedDensity]
```

## Moving the commutator onto F

The next lemma is the cyclicity identity $\operatorname{tr}(A[B,X])=\operatorname{tr}([A,B]X)$.

```lean
omit [DecidableEq n] in
/-- A commutator can be moved from one factor to the other under the trace. -/
theorem trace_mul_comm_shift (A B X : Matrix n n ℝ) :
    Matrix.trace (A * comm B X) = Matrix.trace (comm A B * X) := by
  unfold comm
  rw [mul_sub, sub_mul, Matrix.trace_sub, Matrix.trace_sub, ← mul_assoc A B X,
    ← mul_assoc A X B, Matrix.trace_mul_comm (A * X) B, ← mul_assoc B A X]
```

In `shift_eq`, `hJ` is the Jacobi identity, with $[L,P]$ spelled out as `L * P - P * L` so that the hypothesis `hL` can cancel it in `h0`. The trace lemma then produces $\operatorname{tr}([F,P][K,L])$.

```lean
omit [DecidableEq n] in
/-- For `L` commuting with `P`, the trace of `F [L, [K, P]]` is the trace of the product of the
commutators of `F` with `P` and of `K` with `L`. -/
theorem shift_eq (F P K L : Matrix n n ℝ) (hL : L * P = P * L) :
    Matrix.trace (F * comm L (comm K P)) = Matrix.trace (comm F P * comm K L) := by
  -- Jacobi identity, in which the commutator of `L` and `P` drops out
  have hJ : comm L (comm K P) = comm P (comm K L) + comm K (L * P - P * L) := by
    simp only [comm, mul_sub, sub_mul, mul_assoc]
    abel
  have h0 : comm K (L * P - P * L) = 0 := by
    rw [hL, sub_self]
    simp [comm]
  rw [hJ, h0, add_zero, trace_mul_comm_shift]
```

## The effect of a redundant generator

The main theorem has one hypothesis, `hL`, and a conclusion in two parts: the formula for the shift, and an implication from `F * P = P * F` to equal curvatures. Idempotency of `P` is not required.

The steps `hin` and `hout` are the expansions of the inner and outer commutators. Combined with `curvature_eq` they give `main`. For the second part, stationarity becomes `comm F P = 0`, and `shift_eq` makes the extra trace vanish.

```lean
/-- Adding a generator `L` that commutes with `P` changes the second derivative of the energy
by `trace (F [L, [K, P]])`, and leaves it unchanged when `F` commutes with `P`. -/
theorem curvature_add_redundant (F P K L : Matrix n n ℝ) (hL : L * P = P * L) :
    curvature F P (K + L) = curvature F P K + Matrix.trace (F * comm L (comm K P)) ∧
    (F * P = P * F → curvature F P (K + L) = curvature F P K) := by
  have hin : comm (K + L) P = comm K P := by
    have h : comm (K + L) P = comm K P + (L * P - P * L) := by
      unfold comm
      noncomm_ring
    rw [h, hL, sub_self, add_zero]
  have hout : comm (K + L) (comm K P) = comm K (comm K P) + comm L (comm K P) := by
    unfold comm
    noncomm_ring
  have main : curvature F P (K + L)
      = curvature F P K + Matrix.trace (F * comm L (comm K P)) := by
    rw [curvature_eq, curvature_eq, hin, hout, mul_add, Matrix.trace_add]
  refine ⟨main, fun hF => ?_⟩
  have hc : comm F P = 0 := sub_eq_zero.mpr hF
  rw [main, shift_eq F P K L hL, hc, zero_mul, Matrix.trace_zero, add_zero]
```

The equivalence adds the hypothesis `P * P = P`, the algebraic condition for integer occupations. Its left side quantifies over all real `K` and all real `L` commuting with `P`. One direction is the main theorem. In the other, `hK` sets `L = P` and obtains a vanishing trace against every `K`; `hD` chooses the conjugate transpose, which for real matrices is the transpose, and concludes that $[C,P]=0$. The steps `hblock`, `hright` and `hsum` then follow the calculation with $PCP$, $CP$ and $CP+PC$ given above.

```lean
/-- For idempotent `P`, generators commuting with `P` never change the curvature, whatever real
generator they are added to, exactly when `F` commutes with `P`. -/
theorem curvature_invariant_iff (F P : Matrix n n ℝ) (hP : P * P = P) :
    (∀ K L : Matrix n n ℝ, L * P = P * L → curvature F P (K + L) = curvature F P K)
      ↔ F * P = P * F := by
  refine ⟨fun h => ?_, fun hF K L hL => (curvature_add_redundant F P K L hL).2 hF⟩
  -- test with `L = P`
  have hK : ∀ K : Matrix n n ℝ, Matrix.trace (comm (comm F P) P * K) = 0 := by
    intro K
    have h1 := (curvature_add_redundant F P K P rfl).1
    have h2 := h K P rfl
    have h3 : Matrix.trace (F * comm P (comm K P)) = 0 := by linarith
    have h4 : comm K P = -comm P K := by
      unfold comm
      noncomm_ring
    rw [trace_mul_comm_shift, h4, mul_neg, Matrix.trace_neg, trace_mul_comm_shift] at h3
    linarith
  have hD : comm (comm F P) P = 0 := by
    have h5 := hK (comm (comm F P) P)ᴴ
    rw [Matrix.trace_mul_comm] at h5
    exact Matrix.trace_conjTranspose_mul_self_eq_zero_iff.mp h5
  -- the commutator of `F` with a projector has only off-diagonal blocks
  have hsw : comm F P * P = P * comm F P := sub_eq_zero.mp hD
  have hblock : P * comm F P * P = 0 := by
    have h6 : P * comm F P * P = P * F * (P * P) - (P * P) * F * P := by
      unfold comm
      noncomm_ring
    rw [h6, hP, sub_self]
  have hright : comm F P * P = 0 := by
    calc comm F P * P = comm F P * P * P := by rw [mul_assoc, hP]
      _ = P * comm F P * P := by rw [hsw]
      _ = 0 := hblock
  have hsum : comm F P * P + P * comm F P = F * (P * P) - (P * P) * F := by
    unfold comm
    noncomm_ring
  rw [← hsw, hright, add_zero, hP] at hsum
  exact sub_eq_zero.mp hsum.symm
```

## The three-orbital example in Lean

The matrices are those of the worked example, with `Fin 3` supplying the labels $0,1,2$. First comes the density matrix $E_{00}$.

```lean
/-- Three orbitals with only the first one occupied. -/
def exP : Matrix (Fin 3) (Fin 3) ℝ := !![1, 0, 0; 0, 0, 0; 0, 0, 0]
```

The occupied-virtual generator is $E_{10}-E_{01}$.

```lean
/-- The generator mixing the occupied orbital with the first virtual one. -/
def exK : Matrix (Fin 3) (Fin 3) ℝ := !![0, -1, 0; 1, 0, 0; 0, 0, 0]
```

The redundant generator is $E_{21}-E_{12}$.

```lean
/-- The generator mixing the two virtual orbitals. -/
def exL : Matrix (Fin 3) (Fin 3) ℝ := !![0, 0, 0; 0, 0, -1; 0, 1, 0]
```

The non-stationary Fock matrix is $E_{02}+E_{20}$.

```lean
/-- A Fock matrix coupling the occupied orbital to the second virtual one. -/
def exF : Matrix (Fin 3) (Fin 3) ℝ := !![0, 0, 1; 0, 0, 0; 1, 0, 0]
```

The following theorem shows that the conditions for invariance can be met by a nonzero redundant generator, with $\operatorname{diag}(1,2,3)$ as the Fock matrix. The entry in row 2, column 1 shows that `exL` is nonzero, and the two commutation relations are checked entry by entry.

```lean
/-- The virtual-virtual generator `exL` is nonzero and commutes with `exP`, and a diagonal Fock
matrix with entries 1, 2, 3 commutes with `exP`. -/
theorem stationary_witness :
    exL ≠ 0 ∧ exL * exP = exP * exL ∧
    !![1, 0, 0; 0, 2, 0; 0, 0, 3] * exP = exP * !![1, 0, 0; 0, 2, 0; 0, 0, 3] := by
  refine ⟨fun h => ?_, ?_, ?_⟩
  · have h1 := congrFun (congrFun h 2) 1
    simp [exL] at h1
  · ext i j
    fin_cases i <;> fin_cases j <;> simp [exL, exP, Matrix.mul_apply, Fin.sum_univ_succ]
  · ext i j
    fin_cases i <;> fin_cases j <;> simp [exP, Matrix.mul_apply, Fin.sum_univ_succ]
```

With `exF` instead, the curvature rises by exactly 2. The proof rewrites the left side by the shift formula, and `norm_num` evaluates the remaining trace.

```lean
/-- For the Fock matrix `exF`, adding the virtual-virtual rotation `exL` to the
occupied-virtual rotation `exK` raises the curvature by 2. -/
theorem nonstationary_shift :
    curvature exF exP (exK + exL) = curvature exF exP exK + 2 := by
  rw [(curvature_add_redundant exF exP exK exL stationary_witness.2.1).1]
  congr 1
  norm_num [comm, exF, exP, exK, exL, Matrix.trace, Matrix.mul_apply, Fin.sum_univ_succ]

end

end RedundantRotationCurvature
```

```lean
#print axioms RedundantRotationCurvature.curvature_add_redundant
-- 'RedundantRotationCurvature.curvature_add_redundant' depends on axioms: [propext, Classical.choice, Quot.sound]
#print axioms RedundantRotationCurvature.curvature_invariant_iff
-- 'RedundantRotationCurvature.curvature_invariant_iff' depends on axioms: [propext, Classical.choice, Quot.sound]
#print axioms RedundantRotationCurvature.nonstationary_shift
-- 'RedundantRotationCurvature.nonstationary_shift' depends on axioms: [propext, Classical.choice, Quot.sound]
```
